import Mathlib

/-!
# Quasiparticle weight in two-site DMFT of the half-filled Hubbard model

The half-filled Hubbard model with on-site repulsion U is treated at zero temperature, without magnetic order, in dynamical mean-field theory with one bath site. V is the impurity–bath hybridisation and w the energy measured from the chemical potential. The self-energy is Σ(w) = U/2 + (U²/8)[1/(w − 3V) + 1/(w + 3V)], and the quasiparticle weight is Z = 1/(1 − Σ′(0)).

Self-consistency imposes V² = Z·M₂, where M₂ is the second moment of the even free density of states. With the reduced interaction u = U/(6√M₂), this gives the iteration Z ↦ Z/(Z + u²). F1, F2 and F3 are its first three iterates from the start Z = 1. For u < 1 the metallic fixed point is Z = 1 − u². For a flat band of full width W, M₂ = W²/12, so the metal has Z = 1 − U²/(3W²).
-/

open Real

namespace QuasiparticleWeightInTwoSiteDmft

/-- For positive U and V, the derivative of the impurity self-energy Σ(w) with respect to the energy w at w = 0 is −U²/(36V²). -/
theorem self_energy_slope_at_zero_energy (U V : ℝ) (hU : 0 < U) (hV : 0 < V) (hne : 0 - 3 * V ≠ 0) (hne1 : 0 + 3 * V ≠ 0) :
    deriv (fun w ↦ U / 2 + U ^ 2 / 8 * (1 / (w - 3 * V) + 1 / (w + 3 * V))) 0 = (-U ^ 2) / (36 * V ^ 2) := by
  have hder : HasDerivAt (fun w ↦ U / 2 + U ^ 2 / 8 * (1 / (w - 3 * V) + 1 / (w + 3 * V))) _ 0 :=
    ((((hasDerivAt_const _ 1).fun_div ((hasDerivAt_id' _).sub_const (3 * V)) (by positivity)).fun_add ((hasDerivAt_const _ 1).fun_div ((hasDerivAt_id' _).add_const (3 * V)) (by positivity))).const_mul (U ^ 2 / 8)).const_add (U / 2)
  rw [hder.deriv]
  ring

/-- For u > 0 and u ≠ 1, three steps of the iteration Z ↦ Z/(Z + u²) from Z = 1 give a weight F3 whose inverse is 1/(1 − u²) + u⁶(1 − 1/(1 − u²)). -/
theorem inverse_weight_after_three_iterations (u F1 F2 F3 : ℝ) (hu : 0 < u) (hne : 1 - u ^ 2 ≠ 0) (eF1 : F1 = 1 / (1 + u ^ 2))
    (eF2 : F2 = F1 / (F1 + u ^ 2)) (eF3 : F3 = F2 / (F2 + u ^ 2)) :
    1 / F3 = 1 / (1 - u ^ 2) + u ^ 6 * (1 - 1 / (1 - u ^ 2)) := by
  subst eF3 eF2 eF1
  field_simp
  ring

/-- For positive U and W, the flat-band expression Z = 1 − U²/(3W²), where it is nonzero, satisfies W·∂(ln|Z|)/∂W = 2(1 − Z)/Z at fixed U. -/
theorem flat_band_weight_log_sensitivity_to_bandwidth (U W : ℝ) (hU : 0 < U) (hW : 0 < W) (hne : 1 - U ^ 2 / (3 * W ^ 2) ≠ 0) :
    W * deriv (fun W ↦ log (1 - U ^ 2 / (3 * W ^ 2))) W = 2 * (U ^ 2 / (3 * W ^ 2)) / (1 - U ^ 2 / (3 * W ^ 2)) := by
  have hder : HasDerivAt (fun W ↦ log (1 - U ^ 2 / (3 * W ^ 2))) _ W :=
    (((hasDerivAt_const _ (U ^ 2)).fun_div (((hasDerivAt_id' _).fun_pow 2).const_mul 3) (by positivity)).const_sub 1).log hne
  rw [hder.deriv]
  field_simp
  ring

end QuasiparticleWeightInTwoSiteDmft
